import Mathlib

/-!
# Amdahl's and Gustafson's laws of parallel speedup

A job runs on pp identical processors in the time T(pp), with pp treated as a continuous variable. It has a serial part, whose duration does not depend on pp, and a parallel part that divides evenly among the processors. The speedup is T(1)/T(pp), both times referring to the same job, and the efficiency is the speedup divided by pp.

The serial part takes the fraction sf of the one-processor time and the fraction sg of the pp-processor time, so that sf = sg/(sg + pp·(1 − sg)). In units of T(1), the run time is sf + (1 − sf)/pp, and its reciprocal is Amdahl's speedup. Where overhead is included, the time cc·pp is added, cc being the overhead per processor in units of T(1).
-/

open Real

namespace AmdahlSAndGustafsonSLaws

/-- For positive sf and pp, the inverse efficiency, which is pp times the run time sf + (1 − sf)/pp, equals 1 + sf·(pp − 1). -/
theorem inverse_efficiency_linear_in_processor_count (sf pp : ℝ) (hsf : 0 < sf) (hpp : 0 < pp) :
    pp * (sf + (1 - sf) / pp) = 1 + sf * (pp - 1) := by
  field_simp
  ring

/-- For a positive serial fraction sf, the efficiency given by Amdahl's law is 1/2 at the processor count 1 + 1/sf. -/
theorem efficiency_half_at_one_plus_inverse_serial_fraction (sf : ℝ) (hsf : 0 < sf) (hne : (1 + 1 / sf) * (sf + (1 - sf) / (1 + 1 / sf)) ≠ 0) :
    1 / ((1 + 1 / sf) * (sf + (1 - sf) / (1 + 1 / sf))) = 1 / 2 := by
  field_simp
  ring

/-- Amdahl's speedup with the serial fraction sf = sg/(sg + pp·(1 − sg)) equals Gustafson's scaled speedup pp − sg·(pp − 1), for positive sg and pp and nonzero denominators. -/
theorem amdahl_speedup_eq_gustafson_speedup (sg pp : ℝ) (hsg : 0 < sg) (hpp : 0 < pp)
    (hne : sg / (sg + pp * (1 - sg)) + (1 - sg / (sg + pp * (1 - sg))) / pp ≠ 0)
    (hne1 : sg + pp * (1 - sg) ≠ 0) :
    1 / (sg / (sg + pp * (1 - sg)) + (1 - sg / (sg + pp * (1 - sg))) / pp) = pp - sg * (pp - 1) := by
  grind

/-- For positive sf and cc, the run time with overhead, sf + (1 − sf)/pp + cc·pp, has zero derivative with respect to pp at pp = √((1 − sf)/cc), provided this root is nonzero. The equation is written with cc added to both sides. -/
theorem run_time_with_overhead_stationary (sf cc : ℝ) (hsf : 0 < sf) (hcc : 0 < cc) (hne : √((1 - sf) / cc) ≠ 0) :
    deriv (fun pp ↦ sf + (1 - sf) / pp + cc * pp) (√((1 - sf) / cc)) + cc = cc := by
  have hder : HasDerivAt (fun pp ↦ sf + (1 - sf) / pp + cc * pp) _ (√((1 - sf) / cc)) :=
    (((hasDerivAt_const _ (1 - sf)).fun_div (hasDerivAt_id' _) (by positivity)).const_add sf).fun_add ((hasDerivAt_id' _).const_mul cc)
  rw [hder.deriv]
  grind

end AmdahlSAndGustafsonSLaws
